import Mathlib

/-!
# Oxide storage in a dopant glass growing on silicon

Dissolved P₂O₅ diffuses through a glass layer of thickness X to silicon, where it reacts and forms new glass. The diffusivity D, the reaction rate constant k, the concentration C₀ at the outer surface and the number N of P₂O₅ molecules consumed per volume of new SiO₂ are constant. Dissolved oxide adds no volume.

The scaled thickness is s = kX/D, and z = kx/D is the scaled distance from the outer surface. The concentration divided by C₀ is expanded to first order in ε = C₀/N, which accounts for oxide stored in the glass. Its value at the silicon is ui0 + ε·ui1, where ui0 comes from the quasi-steady profile 1 − z/(1 + s) and ui1 from the first-order profile, both taken as given. With t the growth time, slow is the coefficient of ε in (kC₀/N)·dt/dX.
-/

open Real

namespace OxideStorageInADopantGlass

/-- For the quasi-steady profile, the scaled diffusive flux arriving at the silicon equals the scaled reaction rate there. -/
theorem quasi_steady_flux_eq_reaction_rate (s ui0 : ℝ) (hs : 0 < s) (eui0 : ui0 = 1 - s / (1 + s)) :
    -deriv (fun z ↦ 1 - z / (1 + s)) s = ui0 := by
  subst eui0
  have hder : HasDerivAt (fun z ↦ 1 - z / (1 + s)) _ s :=
    ((hasDerivAt_id' _).div_const (1 + s)).const_sub 1
  rw [hder.deriv]
  field_simp
  ring

/-- The first-order storage coefficient of the scaled oxide concentration at the silicon is −(1 − 1/(1 + s)³)/(3(1 + s)). -/
theorem first_order_interface_concentration (s ui1 : ℝ) (hs : 0 < s)
    (eui1 : ui1 = s ^ 3 / (6 * (1 + s) ^ 3) - (s ^ 3 + 3 * s ^ 2 + 6 * s + 6) * s / (6 * (1 + s) ^ 4)) :
    ui1 = (-(1 - 1 / (1 + s) ^ 3)) / (3 * (1 + s)) := by
  subst eui1
  field_simp
  ring

/-- The first-order storage coefficient of the scaled growth time per added thickness is (1 + s)/3 − 1/(3(1 + s)²). -/
theorem first_order_growth_time_per_thickness (s ui0 ui1 slow : ℝ) (hs : 0 < s) (hne : ui0 ^ 2 ≠ 0) (eui0 : ui0 = 1 - s / (1 + s))
    (eui1 : ui1 = s ^ 3 / (6 * (1 + s) ^ 3) - (s ^ 3 + 3 * s ^ 2 + 6 * s + 6) * s / (6 * (1 + s) ^ 4))
    (eslow : slow = (-ui1) / ui0 ^ 2) :
    slow = (1 + s) / 3 - 1 / (3 * (1 + s) ^ 2) := by
  subst eslow eui1 eui0
  field_simp
  ring

end OxideStorageInADopantGlass
